import Mathlib

/-!
# Density of states and onset width of a two-dimensional band

A two-dimensional parabolic band with twofold spin degeneracy starts at a lowest energy and continues upwards without limit. Its effective mass is m1, h1 is the reduced Planck constant, and x is the energy above the band bottom in the absence of broadening. The states up to x fill a circle in the plane of wave vectors, with squared radius 2·m1·x/h1².

A finite hole lifetime broadens every band state into a Lorentzian line with the same full width at half maximum G. The density of states, divided by its value far above the onset, then becomes the smooth step 1/2 + arctan(2y/G)/π, where y is the energy measured from the band bottom. This step rises from 0 to 1.
-/

open Real

namespace DensityOfStatesAndOnsetWidth

/-- The derivative of the number of states per area with respect to the energy x above the band bottom is m1/(π·h1²). -/
theorem deriv_state_count_eq_density_of_states (x m1 h1 : ℝ) (hx : 0 < x) (hm1 : 0 < m1) (hh1 : 0 < h1) :
    deriv (fun x ↦ 2 * π * (2 * m1 * x / h1 ^ 2) / (2 * π) ^ 2) x = m1 / (π * h1 ^ 2) := by
  have hder : HasDerivAt (fun x ↦ 2 * π * (2 * m1 * x / h1 ^ 2) / (2 * π) ^ 2) _ x :=
    ((((hasDerivAt_id' _).const_mul (2 * m1)).div_const (h1 ^ 2)).const_mul (2 * π)).div_const ((2 * π) ^ 2)
  rw [hder.deriv]
  field_simp

/-- The reciprocal of the slope of the broadened step at the band bottom is π·G/2. This is the energy over which the tangent at half height climbs from 0 to 1. -/
theorem tangent_width_of_lorentzian_broadened_step (G : ℝ) (hG : 0 < G) (hne : deriv (fun y ↦ 1 / 2 + arctan (2 * y / G) / π) 0 ≠ 0) :
    1 / deriv (fun y ↦ 1 / 2 + arctan (2 * y / G) / π) 0 = π * G / 2 := by
  have hder : HasDerivAt (fun y ↦ 1 / 2 + arctan (2 * y / G) / π) _ 0 :=
    ((((hasDerivAt_id' _).const_mul 2).div_const G).arctan.div_const π).const_add (1 / 2)
  rw [hder.deriv]
  field_simp
  ring

end DensityOfStatesAndOnsetWidth
